import Mathlib

/-!
# Image charge at a plane dielectric interface

A point charge lies in a dielectric at distance b below a plane interface, with a second dielectric above it. The relative permittivities, e below and e1 above, are static, isotropic and positive. The coordinate z is the height above the interface, so the charge is at z = −b and its mirror point at z = b; r > 0 is the distance from the line through these two points.

Potentials are in units of q/(4πε₀e), where q is the charge and ε₀ the vacuum permittivity. The potential below is that of the charge plus an image at the mirror point, whose strength in units of q is (e − e1)/(e + e1). The potential above is that of a single source at the position of the charge, with strength 1 + (e − e1)/(e + e1) in the same units.
-/

open Real

namespace ImageChargeAtAPlaneDielectric

/-- On the interface z = 0, the image-charge potential below equals the potential above. -/
theorem potential_eq_at_interface (r b e e1 : ℝ) (hr : 0 < r) (hb : 0 < b) (he : 0 < e) (he1 : 0 < e1)
    (hne : √(r ^ 2 + (0 + b) ^ 2) ≠ 0) (hne1 : √(r ^ 2 + (0 - b) ^ 2) ≠ 0) :
    1 / √(r ^ 2 + (0 + b) ^ 2) + (e - e1) / (e + e1) / √(r ^ 2 + (0 - b) ^ 2) = (1 + (e - e1) / (e + e1)) / √(r ^ 2 + (0 + b) ^ 2) := by
  ring

/-- On the interface z = 0, the relative permittivity times the z-derivative of the potential is the same for both sides. The normal component of the electric displacement is thus continuous there. -/
theorem normal_displacement_eq_at_interface (r b e e1 : ℝ) (hr : 0 < r) (hb : 0 < b) (he : 0 < e) (he1 : 0 < e1)
    (hne : √(r ^ 2 + (0 + b) ^ 2) ≠ 0) (hne1 : √(r ^ 2 + (0 - b) ^ 2) ≠ 0) :
    e * deriv (fun z ↦ 1 / √(r ^ 2 + (z + b) ^ 2) + (e - e1) / (e + e1) / √(r ^ 2 + (z - b) ^ 2)) 0 = e1 * deriv (fun z ↦ (1 + (e - e1) / (e + e1)) / √(r ^ 2 + (z + b) ^ 2)) 0 := by
  have hder1 : HasDerivAt (fun z ↦ 1 / √(r ^ 2 + (z + b) ^ 2) + (e - e1) / (e + e1) / √(r ^ 2 + (z - b) ^ 2)) _ 0 :=
    ((hasDerivAt_const _ 1).fun_div (((((hasDerivAt_id' _).add_const b).fun_pow 2).const_add (r ^ 2)).sqrt (by positivity)) (by positivity)).fun_add ((hasDerivAt_const _ ((e - e1) / (e + e1))).fun_div (((((hasDerivAt_id' _).sub_const b).fun_pow 2).const_add (r ^ 2)).sqrt (by positivity)) (by positivity))
  have hder2 : HasDerivAt (fun z ↦ (1 + (e - e1) / (e + e1)) / √(r ^ 2 + (z + b) ^ 2)) _ 0 :=
    (hasDerivAt_const _ (1 + (e - e1) / (e + e1))).fun_div (((((hasDerivAt_id' _).add_const b).fun_pow 2).const_add (r ^ 2)).sqrt (by positivity)) (by positivity)
  rw [hder1.deriv, hder2.deriv]
  field_simp
  ring

end ImageChargeAtAPlaneDielectric
